import Mathlib

/-!
# Energy of misfit dislocation profiles in a linearly graded buffer

A linearly elastic buffer of thickness H on a thick, unstrained substrate has misfit G·z at height z. Two equal, orthogonal arrays of misfit dislocations relieve it. M is the biaxial modulus, W the energy per unit line length, and b the in-plane Burgers component perpendicular to a line. All are positive constants.

With compressive strain ε(z) and surface strain s = ε(H), the energy per unit area is 2WGH/b + Φ, where Φ = ∫₀ᴴ Mε² dz − 2Ws/b.

Two profiles are considered. A dislocation-free top zone of thickness s/G above strain-free material, with 0 ≤ s ≤ GH, has Φ = Ms³/(3G) − 2Ws/b. Evenly spread dislocations give ε = λz, with 0 ≤ λ ≤ G, and Φ = Mλ²H³/3 − 2WλH/b. The theorems evaluate each expression at its positive stationary point, which is taken as given.
-/

open Real

namespace EnergyOfMisfitDislocationProfilesIn

/-- For the profile with a dislocation-free top zone, the energy Φ = Ms³/(3G) − 2Ws/b at the surface strain s = √(2WG/(Mb)) equals −(4W/(3b))·√(2WG/(Mb)). -/
theorem free_top_zone_energy_at_stationary_surface_strain (M b G W : ℝ) (hM : 0 < M) (hb : 0 < b) (hG : 0 < G) (hW : 0 < W) :
    M * (√(2 * W * G / (M * b))) ^ 3 / (3 * G) - 2 * W * √(2 * W * G / (M * b)) / b = (-4) * W / (3 * b) * √(2 * W * G / (M * b)) := by
  grind

/-- For dislocations spread evenly through the buffer, the energy Φ = Mλ²H³/3 − 2WλH/b at the strain slope λ = 3W/(MbH²) equals −3W²/(Mb²H). -/
theorem uniform_array_energy_at_stationary_strain_slope (M b W H : ℝ) (hM : 0 < M) (hb : 0 < b) (hW : 0 < W) (hH : 0 < H) :
    M * (3 * W / (M * b * H ^ 2)) ^ 2 * H ^ 3 / 3 - 2 * W * (3 * W / (M * b * H ^ 2)) * H / b = (-3) * W ^ 2 / (M * b ^ 2 * H) := by
  field_simp
  ring

end EnergyOfMisfitDislocationProfilesIn
